import Mathlib

/-!
# Trichlorosilane equilibrium: the mole-fraction quotient and the 2:3 hydrogen to silicon tetrachloride feed

Consider the reaction 3 SiCl₄(g) + 2 H₂(g) + Si(s) ⇌ 4 SiHCl₃(g) with ideal gases, fixed temperature, solid silicon in excess and no other reaction. One mole of feed gas contains s moles of SiCl₄ and h moles of H₂; any remainder is inert nitrogen. The reactive part of the feed is r = s + h. At extent of reaction x per mole of feed, the gas totals 1 − x moles, and the mole fractions are ysx = (s − 3x)/(1 − x) for SiCl₄, yhx = (h − 2x)/(1 − x) for H₂ and yx = 4x/(1 − x) for SiHCl₃. At equilibrium, yx⁴/(ysx³ yhx²) equals Kp, where K is the equilibrium constant and p is the total pressure divided by the standard pressure. At small conversion, yx⁴ ≈ Kp s³h².
-/

open Real

namespace TrichlorosilaneEquilibriumTheMoleFractionQuotient

/-- Written in terms of the extent x, the mole-fraction quotient yx⁴/(ysx³ yhx²) equals 256 x⁴(1 − x)/((s − 3x)³(h − 2x)²), for positive s, h and x and nonzero denominators. -/
theorem mole_fraction_quotient_in_terms_of_extent (s h x yhx ysx yx : ℝ) (hs : 0 < s) (hh : 0 < h) (hx : 0 < x) (hne : 1 - x ≠ 0)
    (hne1 : ysx ^ 3 * yhx ^ 2 ≠ 0) (hne2 : (s - 3 * x) ^ 3 * (h - 2 * x) ^ 2 ≠ 0)
    (eyhx : yhx = (h - 2 * x) / (1 - x)) (eysx : ysx = (s - 3 * x) / (1 - x))
    (eyx : yx = 4 * x / (1 - x)) :
    yx ^ 4 / (ysx ^ 3 * yhx ^ 2) = 256 * x ^ 4 * (1 - x) / ((s - 3 * x) ^ 3 * (h - 2 * x) ^ 2) := by
  subst eyx eysx eyhx
  field_simp
  ring

/-- At positive extent x, the factor x⁴(1 − x) in the numerator of the mole-fraction quotient has derivative x³(4 − 5x) with respect to x. -/
theorem derivative_of_extent_factor (x : ℝ) (hx : 0 < x) :
    deriv (fun x ↦ x ^ 4 * (1 - x)) x = x ^ 3 * (4 - 5 * x) := by
  have hder : HasDerivAt (fun x ↦ x ^ 4 * (1 - x)) _ x :=
    ((hasDerivAt_id' _).fun_pow 4).fun_mul ((hasDerivAt_id' _).const_sub 1)
  rw [hder.deriv]
  ring

/-- When the reactive part r > 0 of the feed is divided as H₂:SiCl₄ = 2:3, so that h = 2r/5 and s = r − 2r/5, the product s³h² equals (3/5)³(2/5)² r⁵. -/
theorem feed_product_at_two_to_three_ratio (r : ℝ) (hr : 0 < r) :
    (r - 2 * r / 5) ^ 3 * (2 * r / 5) ^ 2 = (3 / 5) ^ 3 * (2 / 5) ^ 2 * r ^ 5 := by
  ring

end TrichlorosilaneEquilibriumTheMoleFractionQuotient
